import Mathlib

/-!
# Scaled balance and gain of one stage of a claw pump

A claw pump has identical stages in series and pumps an ideal gas at one temperature in steady state. Stage k draws gas at pressure pₖ and delivers it at pₖ₋₁. Its pockets carry the volume rate S. Gas of constant viscosity η leaks back in laminar flow, without inertia or slip, through a narrow slit with walls at rest, of height h, width w and length L. The net throughput (pressure times volume rate) is Q = S·pₖ − a·(pₖ₋₁² − pₖ²), with leak coefficient a = wh³/(24ηL).

In the theorems, aa is a, ss is S, y = a·pₖ₋₁/S is the scaled delivery pressure of the stage, and z = a·pₖ/S is its scaled inlet pressure. The symbol fv is the value of z at Q = 0, namely (√(1 + 4y²) − 1)/2, the positive root of z + z² = y².
-/

open Real

namespace ScaledBalanceAndGainOfOne

/-- The net throughput of a stage, pocket transport minus viscous leak, multiplied by a/S² equals z + z² − y² in the scaled inlet and delivery pressures z and y. -/
theorem scaled_net_throughput_of_stage (y z aa ss : ℝ) (hy : 0 < y) (hz : 0 < z) (haa : 0 < aa) (hss : 0 < ss) :
    aa / ss ^ 2 * (ss * (ss * z / aa) - aa * ((ss * y / aa) ^ 2 - (ss * z / aa) ^ 2)) = z + z ^ 2 - y ^ 2 := by
  field_simp
  ring

/-- For the scaled inlet pressure at zero net throughput, fv = (√(1 + 4y²) − 1)/2 with y > 0, the gain (y/fv)·d(fv)/dy with respect to the scaled delivery pressure y equals 1 + 1/(1 + 2·fv). -/
theorem logarithmic_gain_of_stage_at_zero_throughput (y fv : ℝ) (hy : 0 < y) (hne : fv ≠ 0) (hne1 : 1 + 2 * fv ≠ 0)
    (efv : fv = (√(1 + 4 * y ^ 2) - 1) / 2) :
    y * deriv (fun y ↦ (√(1 + 4 * y ^ 2) - 1) / 2) y / fv = 1 + 1 / (1 + 2 * fv) := by
  subst efv
  have hder : HasDerivAt (fun y ↦ (√(1 + 4 * y ^ 2) - 1) / 2) _ y :=
    ((((((hasDerivAt_id' _).fun_pow 2).const_mul 4).const_add 1).sqrt (by positivity)).sub_const 1).div_const 2
  rw [hder.deriv]
  grind

end ScaledBalanceAndGainOfOne
